import Mathlib

/-!
# Apparent temperature of an absorbing film: reflection amplitude, Wien-limit reading and emissivity slope

A pyrometer views, along the normal at wavelength λ, a flat absorbing film on an opaque substrate, both at temperature Ts. The reflection amplitude is ρ = (av + uv)/(1 + av·uv), where av is the free-surface amplitude and uv is the buried-interface amplitude times the round-trip propagation factor. Both are generally complex; the first theorem takes them real and positive. By Kirchhoff's law the emissivity is 1 − |ρ|².

In the second theorem, uv instead means Λ, the logarithm of the emissivity divided by its thick-film value, and xs + 2 is x = c₂/(λ·Ts), with c₂ the second radiation constant. In the Wien limit, a pyrometer set to the thick-film emissivity reads Ts·x/(x − Λ).

In the third theorem, Na is a real refractive index, p01 = (1 − Na)/(1 + Na) is the surface reflection amplitude, and 4·Na/(1 + Na)² is the emissivity of an opaque body of that index.
-/

open Real

namespace ApparentTemperatureOfAnAbsorbingFilm

/-- For positive real av and uv, the expression (av + uv)/(1 + av·uv) for the reflection amplitude splits into the surface term av and the round-trip term (1 − av²)·uv/(1 + av·uv). -/
theorem reflection_amplitude_eq_surface_term_add_round_trip_term (av uv : ℝ) (hav : 0 < av) (huv : 0 < uv) :
    (av + uv) / (1 + av * uv) = av + (1 - av ^ 2) * uv / (1 + av * uv) := by
  field_simp
  ring

/-- For Ts > 0, x = xs + 2 > 2 and Λ = uv > 0 with Λ ≠ x, the Wien-limit reading Ts·x/(x − Λ) minus the true temperature Ts equals (Ts/x)·(Λ + Λ²/(x − Λ)). -/
theorem wien_reading_deviation_eq_linear_term_add_remainder (xs Ts uv : ℝ) (hxs : 0 < xs) (hTs : 0 < Ts) (huv : 0 < uv) (hne : xs + 2 - uv ≠ 0) :
    Ts * (xs + 2) / (xs + 2 - uv) - Ts = Ts / (xs + 2) * (uv + uv ^ 2 / (xs + 2 - uv)) := by
  field_simp
  ring

/-- For a real index Na > 0, the derivative with respect to Na of the logarithm of the emissivity 4·Na/(1 + Na)² equals p01/Na, the surface reflection amplitude divided by the index. -/
theorem deriv_log_emissivity_eq_surface_amplitude_div_index (Na p01 : ℝ) (hNa : 0 < Na) (ep01 : p01 = (1 - Na) / (1 + Na)) :
    deriv (fun Na ↦ log (4 * Na / (1 + Na) ^ 2)) Na = p01 / Na := by
  subst ep01
  have hder : HasDerivAt (fun Na ↦ log (4 * Na / (1 + Na) ^ 2)) _ Na :=
    (((hasDerivAt_id' _).const_mul 4).fun_div (((hasDerivAt_id' _).const_add 1).fun_pow 2) (by positivity)).log (by positivity)
  rw [hder.deriv]
  field_simp
  ring

end ApparentTemperatureOfAnAbsorbingFilm
